import Mathlib

/-!
# Heitler–London H₂: singlet–triplet splitting and closed forms of the integrals

In Heitler–London H₂, singlet and triplet states are built from normalised 1s orbitals a, b on two fixed protons, whose separation in Bohr radii is r. The overlap ∫ab is s; q and w are the direct and exchange energies. Relative to separate atoms, the singlet (+) and triplet (−) energies are (q±w)/(1±s²).

In atomic units, jone = ∫a²/r_b is the attraction integral (taken positive), Jtwo = ∬a²(1)b²(2)/r₁₂ the direct electron repulsion, and Qx the direct energy including proton repulsion. Here r_a, r_b are electron–proton distances and r₁₂ is the electron–electron distance.

The integrals' closed forms are taken as given, including the overlap S(r) = e^(−r)(1+r+r²/3) and k(r) = ∫ab/r_a = e^(−r)(1+r). The exchange repulsion involves the inner integral F(ξ) of P₂(t)e^(−rt) from t=1 to ξ, where P₂(t) = (3t²−1)/2 and ξ = (r_a+r_b)/r.
-/

open Real

namespace HeitlerLondonHSingletTripletSplitting

/-- For positive overlap s ≠ 1, the singlet energy (q + w)/(1 + s²) minus the triplet energy (q − w)/(1 − s²) equals 2(w − qs²)/(1 − s⁴). -/
theorem singlet_triplet_splitting (q w s : ℝ) (hs : 0 < s) (hne : 1 - s ^ 2 ≠ 0) (hne1 : 1 - s ^ 4 ≠ 0) :
    (q + w) / (1 + s ^ 2) - (q - w) / (1 - s ^ 2) = 2 * (w - q * s ^ 2) / (1 - s ^ 4) := by
  field_simp
  ring

/-- For r > 0, the closed forms of the attraction integral jone and of S and k at twice the separation satisfy jone − S(2r)/8 − k(2r)/4 = Jtwo, where Jtwo = 1/r − e^(−2r)(1/r + 11/8 + 3r/4 + r²/6). -/
theorem direct_repulsion_from_integrals_at_double_separation (r Jtwo jone : ℝ) (hr : 0 < r)
    (eJtwo : Jtwo = 1 / r - exp ((-2) * r) * (1 / r + 11 / 8 + 3 * r / 4 + r ^ 2 / 6))
    (ejone : jone = 1 / r - exp ((-2) * r) * (1 + 1 / r)) :
    jone - exp (-(2 * r)) * (1 + 2 * r + (2 * r) ^ 2 / 3) / 8 - exp (-(2 * r)) * (1 + 2 * r) / 4 = Jtwo := by
  subst ejone eJtwo
  ring

/-- For r > 0 and the given closed forms of jone and Jtwo, the proton repulsion 1/r, the attraction −2·jone and the electron repulsion Jtwo add up to the direct energy Qx = e^(−2r)(1/r + 5/8 − 3r/4 − r²/6). -/
theorem direct_energy_closed_form (r Jtwo Qx jone : ℝ) (hr : 0 < r)
    (eJtwo : Jtwo = 1 / r - exp ((-2) * r) * (1 / r + 11 / 8 + 3 * r / 4 + r ^ 2 / 6))
    (eQx : Qx = exp ((-2) * r) * (1 / r + 5 / 8 - 3 * r / 4 - r ^ 2 / 6))
    (ejone : jone = 1 / r - exp ((-2) * r) * (1 + 1 / r)) :
    1 / r - 2 * jone + Jtwo = Qx := by
  subst ejone eQx eJtwo
  ring

/-- For r > 0, the closed form F(ξ) = 3S(r)/r³ − e^(−rξ)(P₂(ξ)/r + 3ξ/r² + 3/r³) vanishes at the lower limit ξ = 1, stated here as F(1) + 1 = 1. -/
theorem exchange_inner_integral_closed_form_vanishes_at_one (r : ℝ) (hr : 0 < r) :
    3 * (exp (-r) * (1 + r + r ^ 2 / 3)) / r ^ 3 - exp ((-r) * 1) * ((3 * 1 ^ 2 - 1) / 2 / r + 3 * 1 / r ^ 2 + 3 / r ^ 3) + 1 = 1 := by
  field_simp
  ring

end HeitlerLondonHSingletTripletSplitting
